import Mathlib

/-!
# Mode shift in a bent waveguide with a parabolic index profile

A planar waveguide has the squared refractive index n² − g²x², where n is the index on the guide axis, g sets the strength of the parabola, and x is the distance from the axis, positive away from the centre of the bend. The vacuum wavenumber is u = 2π/λ. The fundamental mode of the straight guide has the field exp(−x²/w²) with w² = 2/(u g).

In a bend of radius R, the wave equation contains a term proportional to −1/(1 + x/R)². For a gentle bend and (n u w)² ≫ 2, the mode keeps its width and moves outward by n²u²w⁴/(4R). At a joint between straight guide and bend without offset or tilt, the squared ratio of this shift to w is approximately the power fraction lost from the fundamental mode, if it is small.
-/

open Real

namespace ModeShiftInABentWaveguide

/-- The bend term −1/(1 + x/R)² has the slope 2/R with respect to x on the guide axis. -/
theorem bend_term_slope_on_axis (R : ℝ) (hR : 0 < R) (hne : (1 + 0 / R) ^ 2 ≠ 0) :
    deriv (fun x ↦ (-1) / (1 + x / R) ^ 2) 0 = 2 / R := by
  have hder : HasDerivAt (fun x ↦ (-1) / (1 + x / R) ^ 2) _ 0 :=
    (hasDerivAt_const _ (-1)).fun_div ((((hasDerivAt_id' _).div_const R).const_add 1).fun_pow 2) (by positivity)
  rw [hder.deriv]
  ring

/-- With w² = 2/(u g), the mode shift n²u²w⁴/(4R) equals n²/(g²R), an expression without the wavenumber. -/
theorem mode_shift_from_index_profile (R g u n : ℝ) (hR : 0 < R) (hg : 0 < g) (hu : 0 < u) (hn : 0 < n) :
    n ^ 2 * u ^ 2 * (2 / (u * g)) ^ 2 / (4 * R) = n ^ 2 / (g ^ 2 * R) := by
  field_simp
  ring

/-- For the mode shift n²/(g²R) and w² = 2/(u g), the squared shift divided by w² equals n⁴u/(2g³R²). -/
theorem squared_shift_to_width_ratio (R g u n : ℝ) (hR : 0 < R) (hg : 0 < g) (hu : 0 < u) (hn : 0 < n) :
    (n ^ 2 / (g ^ 2 * R)) ^ 2 / (2 / (u * g)) = n ^ 4 * u / (2 * g ^ 3 * R ^ 2) := by
  field_simp

end ModeShiftInABentWaveguide
